import Mathlib

/-!
# Induction energy of a molecule near a point charge: the R⁻⁵ term

A point charge q lies outside a molecule, at distance R from the molecular origin; K = (q/4πε₀)². The ground state is non-degenerate and wavefunctions are real. In second-order perturbation theory each excited state contributes minus its squared coupling matrix element divided by its excitation energy e1. The coupling is −μF − ΘF′/3, with one component each of the dipole μ, quadrupole Θ, field F and field gradient F′. Here m1 and th are the matrix elements of μ and Θ between ground and excited state, and f1 and g1 are F and F′ at the origin.

For a point of isotropic polarizability α at distance c from the origin, the induction energy is −Kα/(2D⁴), D being its distance from the charge. With u = c/R and cth = cos θ, θ the angle at the origin between point and charge, D² = R²(1 − 2u·cth + u²).
-/

open Real

namespace InductionEnergyOfAMoleculeNear

/-- For positive m1, th, f1, g1 and e1, the second-order energy of one excited state is the sum of a dipole term −(1/2)(2·m1²/e1)·f1², a dipole–quadrupole term −(1/3)(2·m1·th/e1)·f1·g1 and a quadrupole term −(1/18)(2·th²/e1)·g1². -/
theorem second_order_energy_splits_into_dipole_cross_and_quadrupole_terms (m1 th f1 g1 e1 : ℝ) (hm1 : 0 < m1) (hth : 0 < th) (hf1 : 0 < f1) (hg1 : 0 < g1)
    (he1 : 0 < e1) :
    (-(m1 * f1 + th * g1 / 3) ^ 2) / e1 = (-(2 * m1 ^ 2 / e1)) * f1 ^ 2 / 2 - 2 * m1 * th / e1 * f1 * g1 / 3 - 2 * th ^ 2 / e1 * g1 ^ 2 / 18 := by
  ring

/-- For cos θ > 0, the induction energy of the displaced polarizable point, in units of Kα/R⁴, has derivative −2 cos θ with respect to u = c/R at u = 0. -/
theorem displaced_polarizable_point_energy_slope_at_zero_displacement (cth : ℝ) (hcth : 0 < cth) (hne : 2 * (1 - 2 * 0 * cth + 0 ^ 2) ^ 2 ≠ 0) :
    deriv (fun u ↦ (-1) / (2 * (1 - 2 * u * cth + u ^ 2) ^ 2)) 0 = (-2) * cth := by
  have hder : HasDerivAt (fun u ↦ (-1) / (2 * (1 - 2 * u * cth + u ^ 2) ^ 2)) _ 0 :=
    (hasDerivAt_const _ (-1)).fun_div (((((((hasDerivAt_id' _).const_mul 2).mul_const cth).const_sub 1).fun_add ((hasDerivAt_id' _).fun_pow 2)).fun_pow 2).const_mul 2) (by positivity)
  rw [hder.deriv]
  ring

end InductionEnergyOfAMoleculeNear
